import Mathlib

/-!
# Exponential trial function for a hydrogenic atom: energy and variance

One nonrelativistic electron moves around a fixed point charge Z > 0, with Hamiltonian H = −∇²/2 − Z/r in Hartree atomic units. Here r > 0 is the distance from the nucleus, and s > 0 is a second such distance. The trial function Ψ = exp(−ar) has inverse decay length a > 0, normalized density w = Ψ²/∫Ψ² d³r = a³exp(−2ar)/π and mean radius ⟨r⟩ = 3/(2a).

The following expressions are taken as given. The local energy is E_L = HΨ/Ψ = −a²/2 + (a − Z)/r. Its mean over w is the variational energy E_V = a²/2 − Za, and its variance is σ² = a²(a − Z)². The ground-state energy is E₀ = −Z²/2. The theorems are algebra and calculus identities between these expressions.
-/

open Real

namespace ExponentialTrialFunctionForAHydrogenic

/-- The flux of ∇Ψ through a sphere of radius r about the nucleus, 4πr² dΨ/dr, equals −4πar² exp(−ar). -/
theorem gradient_flux_through_sphere (a r : ℝ) (ha : 0 < a) (hr : 0 < r) :
    4 * π * r ^ 2 * deriv (fun r ↦ exp ((-a) * r)) r = (-4) * π * a * r ^ 2 * exp ((-a) * r) := by
  have hder : HasDerivAt (fun r ↦ exp ((-a) * r)) _ r :=
    ((hasDerivAt_id' _).const_mul (-a)).exp
  rw [hder.deriv]
  ring

/-- The variational energy a²/2 − Za equals the ground-state energy −Z²/2 plus (a − Z)²/2. -/
theorem variational_energy_completed_square (a Z : ℝ) (ha : 0 < a) (hZ : 0 < Z) :
    a ^ 2 / 2 - Z * a = (-Z ^ 2) / 2 + (a - Z) ^ 2 / 2 := by
  ring

/-- The local energy at radius r minus the variational energy equals (a − Z)(1/r − a). -/
theorem local_energy_minus_variational_energy (a Z r : ℝ) (ha : 0 < a) (hZ : 0 < Z) (hr : 0 < r) :
    (-a ^ 2) / 2 + (a - Z) / r - (a ^ 2 / 2 - Z * a) = (a - Z) * (1 / r - a) := by
  ring

/-- The variance a²(a − Z)² of the local energy equals 2a² times the excess energy E_V − E₀. -/
theorem variance_eq_two_a_sq_mul_excess_energy (a Z : ℝ) (ha : 0 < a) (hZ : 0 < Z) :
    a ^ 2 * (a - Z) ^ 2 = 2 * a ^ 2 * (a ^ 2 / 2 - Z * a + Z ^ 2 / 2) := by
  ring

/-- The derivative of the variance a²(a − Z)² with respect to a is 2a(a − Z)(2a − Z). -/
theorem variance_derivative_wrt_inverse_decay_length (a Z : ℝ) (ha : 0 < a) (hZ : 0 < Z) :
    deriv (fun a ↦ a ^ 2 * (a - Z) ^ 2) a = 2 * a * (a - Z) * (2 * a - Z) := by
  have hder : HasDerivAt (fun a ↦ a ^ 2 * (a - Z) ^ 2) _ a :=
    ((hasDerivAt_id' _).fun_pow 2).fun_mul (((hasDerivAt_id' _).sub_const Z).fun_pow 2)
  rw [hder.deriv]
  ring

/-- At a = Z/2 the variance of the local energy equals Z⁴/16. -/
theorem variance_at_half_nuclear_charge (Z : ℝ) (hZ : 0 < Z) :
    (Z / 2) ^ 2 * (Z / 2 - Z) ^ 2 = Z ^ 4 / 16 := by
  ring

/-- For two radii r and s, the sample variance of the local energy (half the squared difference of its two values) equals (a − Z)² times the sample variance of the inverse radii 1/r and 1/s. -/
theorem two_point_sample_variance_of_local_energy (a Z r s : ℝ) (ha : 0 < a) (hZ : 0 < Z) (hr : 0 < r) (hs : 0 < s) :
    ((-a ^ 2) / 2 + (a - Z) / r - ((-a ^ 2) / 2 + (a - Z) / s)) ^ 2 / 2 = (a - Z) ^ 2 * (1 / r - 1 / s) ^ 2 / 2 := by
  ring

/-- At fixed r, the derivative of the normalized density w with respect to a is −2(r − ⟨r⟩)w, with ⟨r⟩ = 3/(2a). -/
theorem density_derivative_wrt_inverse_decay_length (a r : ℝ) (ha : 0 < a) (hr : 0 < r) :
    deriv (fun a ↦ a ^ 3 * exp ((-2) * a * r) / π) a = (-2) * (r - 3 / (2 * a)) * a ^ 3 * exp ((-2) * a * r) / π := by
  have hder : HasDerivAt (fun a ↦ a ^ 3 * exp ((-2) * a * r) / π) _ a :=
    (((hasDerivAt_id' _).fun_pow 3).fun_mul (((hasDerivAt_id' _).const_mul (-2)).mul_const r).exp).div_const π
  rw [hder.deriv]
  field_simp
  ring

/-- For a ≠ Z, the variance of the local energy divided by the squared excess energy (E_V − E₀)² equals 4a²/(a − Z)². -/
theorem variance_over_squared_excess_energy (a Z : ℝ) (ha : 0 < a) (hZ : 0 < Z) (hne : (a ^ 2 / 2 - Z * a + Z ^ 2 / 2) ^ 2 ≠ 0)
    (hne1 : (a - Z) ^ 2 ≠ 0) :
    a ^ 2 * (a - Z) ^ 2 / (a ^ 2 / 2 - Z * a + Z ^ 2 / 2) ^ 2 = 4 * a ^ 2 / (a - Z) ^ 2 := by
  grind

end ExponentialTrialFunctionForAHydrogenic
